import Mathlib

/-!
# Accidental predissociation of a Rydberg level: width and detuning relations

A Rydberg level of energy E₁ with no width of its own is coupled by a positive spin–orbit element H to a predissociating triplet level of energy E₂ and full width Γ₂. An eigenstate of the 2 × 2 effective Hamiltonian has shift S from E₁ and full width Γ. With z = S − iΓ/2 and the complex detuning D = E₁ − E₂ + iΓ₂/2, the secular equation gives D = H²/z − z. Its imaginary part is Γ₂ = Γ + H²Γ/|z|², and the eigenstate's triplet weight is w = |z|²/(|z|² + H²). These relations are the premises. Errors in z propagate to D through the derivative of H²/z − z.

In the theorems, sr is S, gw is Γ, hs is H, rs is |z|² = S² + Γ²/4, and y is a positive real variable standing in place of z.
-/

open Real

namespace AccidentalPredissociationOfARydbergLevel

/-- For positive Γ and H, the triplet width, written as Γ + H²Γ/|z|², multiplied by the triplet weight |z|²/(|z|² + H²) equals the width Γ of the eigenstate. -/
theorem triplet_width_times_triplet_weight_eq_width (sr gw hs rs : ℝ) (hgw : 0 < gw) (hhs : 0 < hs) (hne : rs + hs ^ 2 ≠ 0) (hne1 : rs ≠ 0)
    (ers : rs = sr ^ 2 + gw ^ 2 / 4) :
    (gw + hs ^ 2 * gw / rs) * rs / (rs + hs ^ 2) = gw := by
  subst ers
  field_simp

/-- At fixed coupling H > 0, the detuning expression H²/y − y has the derivative −(1 + H²/y²) with respect to the real variable y, for y > 0. -/
theorem deriv_detuning_expression_at_positive_real (hs y : ℝ) (hhs : 0 < hs) (hy : 0 < y) :
    deriv (fun y ↦ hs ^ 2 / y - y) y = -(1 + hs ^ 2 / y ^ 2) := by
  have hder : HasDerivAt (fun y ↦ hs ^ 2 / y - y) _ y :=
    ((hasDerivAt_const _ (hs ^ 2)).fun_div (hasDerivAt_id' _) (by positivity)).fun_sub (hasDerivAt_id' _)
  rw [hder.deriv]
  ring

end AccidentalPredissociationOfARydbergLevel
